import Mathlib

/-!
# Relaxation from deep depletion in p-type diamond

After a gate step at constant bias, a p-type diamond layer is depleted to the width w, and electrons emitted by traps slowly fill a thin sheet at the insulator interface. Traps only emit, in steady occupancy, and the generating zone has the width w − W_f. The width falls from W₀ toward its equilibrium value W_f.

Ns is the net density of ionized acceptors, qs the elementary charge, es the permittivity of diamond, Cs the insulator capacitance per area and Vs the gate voltage minus the flat-band voltage. Traps have density nt, electron and hole capture coefficients cn and cp, emission rates en and ep, and a level u above the intrinsic level in units of k_BT; nis is the intrinsic carrier density. Further, x = (w − W_f)/(W₀ − W_f), aa = 1 + Cs·W_f/es and bb = Cs·(W₀ − W_f)/es.
-/

open Real

namespace RelaxationFromDeepDepletionInP

/-- The pair generation rate per volume, written with the emission rates cn·nis·eᵘ and cp·nis·e⁻ᵘ, equals nis/τ with the generation lifetime τ = eᵘ/(cp·nt) + e⁻ᵘ/(cn·nt). -/
theorem trap_generation_rate_eq_intrinsic_density_div_lifetime (cn cp nt nis u : ℝ) (hcn : 0 < cn) (hcp : 0 < cp) (hnt : 0 < nt) (hnis : 0 < nis) :
    nt * cn * nis * exp u * cp * nis * exp (-u) / (cn * nis * exp u + cp * nis * exp (-u)) = nis / (exp u / (cp * nt) + exp (-u) / (cn * nt)) := by
  simp only [Real.exp_add, Real.exp_sub, Real.exp_neg]
  field_simp

/-- At fixed gate bias, the derivative of the number of sheet electrons per area with respect to the depletion width w is −Ns·(1 + Cs·w/es). -/
theorem deriv_sheet_density_wrt_depletion_width (w qs Ns es Cs Vs : ℝ) (hw : 0 < w) (hqs : 0 < qs) (hNs : 0 < Ns) (hes : 0 < es)
    (hCs : 0 < Cs) (hVs : 0 < Vs) :
    deriv (fun w ↦ Cs * Vs / qs - Ns * w - Cs * Ns * w ^ 2 / (2 * es)) w = (-Ns) * (1 + Cs * w / es) := by
  have hder : HasDerivAt (fun w ↦ Cs * Vs / qs - Ns * w - Cs * Ns * w ^ 2 / (2 * es)) _ w :=
    (((hasDerivAt_id' _).const_mul Ns).const_sub (Cs * Vs / qs)).fun_sub ((((hasDerivAt_id' _).fun_pow 2).const_mul (Cs * Ns)).div_const (2 * es))
  rw [hder.deriv]
  ring

/-- The relaxation time in units of Ns·τ/nis, aa·ln(1/x) + bb·(1 − x), has the derivative −(aa + bb·x)/x with respect to the remaining fraction x of the excess width. -/
theorem deriv_relaxation_time_wrt_remaining_fraction (x aa bb : ℝ) (hx : 0 < x) (haa : 0 < aa) (hbb : 0 < bb) :
    deriv (fun x ↦ aa * log (1 / x) + bb * (1 - x)) x = (-(aa + bb * x)) / x := by
  have hder : HasDerivAt (fun x ↦ aa * log (1 / x) + bb * (1 - x)) _ x :=
    ((((hasDerivAt_const _ 1).fun_div (hasDerivAt_id' _) (by positivity)).log (by positivity)).const_mul aa).fun_add (((hasDerivAt_id' _).const_sub 1).const_mul bb)
  rw [hder.deriv]
  field_simp
  ring

/-- The product of the two emission rates divided by the square of their sum differs from 1/4 by exactly (en − ep)²/(4·(en + ep)²). -/
theorem quarter_sub_emission_rate_ratio (en ep : ℝ) (hen : 0 < en) (hep : 0 < ep) :
    1 / 4 - en * ep / (en + ep) ^ 2 = (en - ep) ^ 2 / (4 * (en + ep) ^ 2) := by
  field_simp
  ring

end RelaxationFromDeepDepletionInP
